# Matching data and core norm fix a Kerker pseudo wave function uniquely

## The exponent and the pseudo wave function

Let l = 0, 1, 2, … be the angular momentum and rc > 0 the core radius. A Kerker exponent is a polynomial with real coefficients and no linear term,

p(r) = a r⁴ + b r³ + c r² + d,

and its radial pseudo wave function is

u(r) = r^(l+1) exp(p(r)).

Here u is r times the radial part of the orbital, so its norm in the core is the integral of u² over [0, rc], with no further weight. Atomic units are used, and primes denote derivatives in r.

In Kerker's scheme for generating pseudopotentials, u replaces an all-electron radial function inside rc. Four numbers are carried over: the value and the first two derivatives at rc, and the norm N of the core. Fixing N keeps the charge inside rc unchanged. There are four coefficients for four conditions, but the norm condition is nonlinear, so counting does not settle whether a solution exists or is unique.

## Three matching conditions leave one parameter

Prescribe p(rc) = P0, p′(rc) = P1 and p″(rc) = P2. First look for a solution p₀ with a = 0. The derivative conditions read

3b rc² + 2c rc = P1
6b rc + 2c = P2.

Multiplying the second by rc and subtracting the first gives 3b rc² = P2 rc − P1. Hence

b = (P2 rc − P1)/(3 rc²)
c = P1/rc − P2/2
d = P0 − 2 rc P1/3 + rc² P2/6.

The difference q of two solutions vanishes at rc together with q′ and q″, so q(r) = (rc − r)³(αr + β). Its linear coefficient, α rc³ − 3β rc², must be zero, which gives α = 3β/rc. Writing β = s rc, all solutions are

p(r) = p₀(r) + s (rc − r)³(3r + rc), with s real.

The factor (rc − r)³(3r + rc) multiplying s is positive for 0 < r < rc.

## The norm selects one member of the family

Set g(r) = r^(2l+2) exp(2p₀(r)) and w(r) = 2(rc − r)³(3r + rc). The core norm along the family is

F(s) = ∫₀^rc g(r) exp(s w(r)) dr,

with g and w positive inside the core.

- F is continuous, because the integrand is jointly continuous in s and r and the interval [0, rc] is closed and bounded. It is strictly increasing, because the integrand increases with s at every interior point.
- As s → −∞ the integrand tends to 0 at every interior point. For s ≤ 0 it is bounded by g, so F(s) → 0 by dominated convergence.
- Let B = ∫₀^rc g w dr > 0. Since exp x > x, F(s) ≥ sB for every s, and therefore F(N/B) ≥ N.

By the intermediate value theorem F takes every value N > 0, and by monotonicity it does so only once.

## From the wave function to its exponent, and to the potential

Differentiating u gives, for r > 0,

u′ = ((l+1)/r + p′) u
u″ = (p″ − (l+1)/r² + ((l+1)/r + p′)²) u.

Data u(rc) = u0 > 0, u′(rc) = u1 and u″(rc) = u2 are therefore equivalent to

P0 = ln(u0/rc^(l+1))
P1 = u1/u0 − (l+1)/rc
P2 = u2/u0 + (l+1)/rc² − (u1/u0)².

Since (l+1)² − (l+1) = l(l+1), the second derivative can also be written

u″ = (l(l+1)/r² + 2(l+1)p′/r + p″ + p′²) u.

Inserting this in the radial Schrödinger equation at reference energy ε,

−u″/2 + (l(l+1)/(2r²) + V) u = ε u,

and solving for the screened pseudopotential V gives

V(r) = ε + (l+1) p′(r)/r + (p″(r) + p′(r)²)/2.

Because p has no linear term, p′/r = 4a r² + 3b r + 2c, and V is a polynomial. A linear term e r in p would have added the singular term (l+1)e/r to the potential, besides polynomial terms.

## What the theorems say

`Coeffs` holds the four real coefficients, and `exponent`, `wave` and `potential` are p, u and V. The polynomials `slope` and `curv` are the formulas for p′ and p″.

`kerker_existsUnique` takes rc > 0, N > 0, a natural number `l` and any real `P0`, `P1`, `P2`. It states that exactly one `k : Coeffs` meets the three matching conditions and the norm condition. The conditions are written with `deriv`, so they concern actual derivatives and not just the polynomials `slope` and `curv`.

`kerker_wave_existsUnique` states the same for u, with u(rc) > 0 and arbitrary real first and second derivatives. The positive sign is needed because u is positive for all r > 0. A reference function that is negative at rc has to be multiplied by −1 first, and one with a node at rc is excluded.

`radial_schrodinger` states the radial equation at every r > 0, for any coefficients and any real ε.

The all-electron function enters only through its numbers at rc and N, which are free inputs. Joining u to an outer function, removing the screening from V and the transferability of the result are not treated. For one angular-momentum channel of a spherical atom at one reference energy, the theorem means that the search for the norm-conserving coefficients is a one-parameter root search with exactly one root, in exact arithmetic.

## The Lean file

```lean
import Mathlib

open MeasureTheory Filter Set Topology

namespace KerkerScheme

noncomputable section

/-- The four coefficients of a Kerker exponent. -/
@[ext] structure Coeffs where
  a : ℝ
  b : ℝ
  c : ℝ
  d : ℝ

/-- The Kerker exponent `p(r) = a r⁴ + b r³ + c r² + d`. -/
def Coeffs.exponent (k : Coeffs) (r : ℝ) : ℝ :=
  k.a * r ^ 4 + k.b * r ^ 3 + k.c * r ^ 2 + k.d

/-- The polynomial `4 a r³ + 3 b r² + 2 c r`. -/
def Coeffs.slope (k : Coeffs) (r : ℝ) : ℝ :=
  4 * k.a * r ^ 3 + 3 * k.b * r ^ 2 + 2 * k.c * r

/-- The polynomial `12 a r² + 6 b r + 2 c`. -/
def Coeffs.curv (k : Coeffs) (r : ℝ) : ℝ :=
  12 * k.a * r ^ 2 + 6 * k.b * r + 2 * k.c

/-- The radial pseudo wave function `u(r) = r^(l+1) exp(p(r))`. -/
def Coeffs.wave (k : Coeffs) (l : ℕ) (r : ℝ) : ℝ :=
  r ^ (l + 1) * Real.exp (k.exponent r)

/-- The screened pseudopotential at reference energy `ε`, a polynomial in `r`. -/
def Coeffs.potential (k : Coeffs) (l : ℕ) (ε r : ℝ) : ℝ :=
  ε + (l + 1) * (4 * k.a * r ^ 2 + 3 * k.b * r + 2 * k.c) + (k.curv r + k.slope r ^ 2) / 2

/-- A one-parameter family of Kerker exponents built from the targets `P0, P1, P2` at `R`. -/
def matched (R P0 P1 P2 s : ℝ) : Coeffs where
  a := -3 * s
  b := (P2 * R - P1) / (3 * R ^ 2) + 8 * R * s
  c := P1 / R - P2 / 2 - 6 * R ^ 2 * s
  d := P0 - 2 * R * P1 / 3 + R ^ 2 * P2 / 6 + R ^ 4 * s

/-- The first derivative of the Kerker exponent is `slope`. -/
theorem hasDerivAt_exponent (k : Coeffs) (r : ℝ) : HasDerivAt k.exponent (k.slope r) r := by
  have h := ((((hasDerivAt_pow 4 r).const_mul k.a).fun_add
    ((hasDerivAt_pow 3 r).const_mul k.b)).fun_add
    ((hasDerivAt_pow 2 r).const_mul k.c)).add_const k.d
  exact h.congr_deriv (by norm_num [Coeffs.slope]; ring)

/-- The derivative of `slope` is `curv`. -/
theorem hasDerivAt_slope (k : Coeffs) (r : ℝ) : HasDerivAt k.slope (k.curv r) r := by
  have h := (((hasDerivAt_pow 3 r).const_mul (4 * k.a)).fun_add
    ((hasDerivAt_pow 2 r).const_mul (3 * k.b))).fun_add
    ((hasDerivAt_id' r).const_mul (2 * k.c))
  exact h.congr_deriv (by norm_num [Coeffs.curv]; ring)

/-- An exponent meets the three matching conditions at `R` exactly when it belongs to the
family `matched`. -/
theorem matching_iff {R : ℝ} (hR : 0 < R) (P0 P1 P2 : ℝ) (k : Coeffs) :
    (k.exponent R = P0 ∧ k.slope R = P1 ∧ k.curv R = P2) ↔
      ∃ s, k = matched R P0 P1 P2 s := by
  have hR' := hR.ne'
  constructor
  · rintro ⟨rfl, rfl, rfl⟩
    refine ⟨-k.a / 3, ?_⟩
    ext <;> simp only [matched, Coeffs.exponent, Coeffs.slope, Coeffs.curv] <;>
      field_simp <;> ring
  · rintro ⟨s, rfl⟩
    refine ⟨?_, ?_, ?_⟩ <;>
      simp only [matched, Coeffs.exponent, Coeffs.slope, Coeffs.curv] <;> field_simp <;> ring

/-- Moving along the family adds a multiple of `(R - r)³ (3 r + R)` to the exponent. -/
theorem exponent_matched (R P0 P1 P2 s r : ℝ) :
    (matched R P0 P1 P2 s).exponent r =
      (matched R P0 P1 P2 0).exponent r + s * ((R - r) ^ 3 * (3 * r + R)) := by
  simp only [matched, Coeffs.exponent]
  ring

/-- If a density `g` and a profile `w` are continuous, and positive inside the core, then exactly
one strength `s` gives the density `g exp(s w)` a prescribed positive norm in the core. -/
theorem existsUnique_strength {R N : ℝ} (hR : 0 < R) (hN : 0 < N) {g w : ℝ → ℝ}
    (hg : Continuous g) (hw : Continuous w)
    (gpos : ∀ r ∈ Ioo 0 R, 0 < g r) (wpos : ∀ r ∈ Ioo 0 R, 0 < w r) :
    ∃! s : ℝ, ∫ r in (0 : ℝ)..R, g r * Real.exp (s * w r) = N := by
  have hint : ∀ s : ℝ, IntervalIntegrable (fun r => g r * Real.exp (s * w r)) volume 0 R :=
    fun s => Continuous.intervalIntegrable (by fun_prop) _ _
  -- the norm is strictly increasing in the strength
  have hmono : StrictMono (fun s : ℝ => ∫ r in (0 : ℝ)..R, g r * Real.exp (s * w r)) := by
    intro s t hst
    have h := intervalIntegral.intervalIntegral_pos_of_pos_on ((hint t).sub (hint s))
      (fun r hr => sub_pos.2 (mul_lt_mul_of_pos_left
        (Real.exp_lt_exp.2 (mul_lt_mul_of_pos_right hst (wpos r hr))) (gpos r hr))) hR
    have e := intervalIntegral.integral_sub (hint t) (hint s)
    exact sub_pos.1 (lt_of_lt_of_eq h e)
  have hcont : Continuous (fun s : ℝ => ∫ r in (0 : ℝ)..R, g r * Real.exp (s * w r)) := by
    apply intervalIntegral.continuous_parametric_intervalIntegral_of_continuous'
    change Continuous (fun q : ℝ × ℝ => g q.2 * Real.exp (q.1 * w q.2))
    fun_prop
  -- it tends to zero for strongly negative strength
  have hne : ∀ᵐ r : ℝ ∂volume, r ≠ R := by simp [ae_iff, measure_singleton]
  have hlim : Tendsto (fun s : ℝ => ∫ r in (0 : ℝ)..R, g r * Real.exp (s * w r))
      atBot (𝓝 (∫ _r in (0 : ℝ)..R, (0 : ℝ))) := by
    apply intervalIntegral.tendsto_integral_filter_of_dominated_convergence (fun r => |g r|)
    · exact Eventually.of_forall fun s => Continuous.aestronglyMeasurable (by fun_prop)
    · filter_upwards [eventually_le_atBot (0 : ℝ)] with s hs
      filter_upwards [hne] with r hr hmem
      rw [uIoc_of_le hR.le] at hmem
      have hwr := wpos r ⟨hmem.1, lt_of_le_of_ne hmem.2 hr⟩
      rw [Real.norm_eq_abs, abs_mul, Real.abs_exp]
      exact mul_le_of_le_one_right (abs_nonneg _)
        (Real.exp_le_one_iff.2 (mul_nonpos_of_nonpos_of_nonneg hs hwr.le))
    · exact hg.abs.intervalIntegrable _ _
    · filter_upwards [hne] with r hr hmem
      rw [uIoc_of_le hR.le] at hmem
      have hwr := wpos r ⟨hmem.1, lt_of_le_of_ne hmem.2 hr⟩
      have h := (Real.tendsto_exp_atBot.comp
        (tendsto_id.atBot_mul_const hwr)).const_mul (g r)
      simpa using h
  rw [intervalIntegral.integral_zero] at hlim
  obtain ⟨s₁, h₁⟩ := (hlim.eventually_lt_const hN).exists
  -- it is at least `N` for some strength, because `exp x > x`
  have hgw : IntervalIntegrable (fun r => g r * w r) volume 0 R :=
    (hg.mul hw).intervalIntegrable _ _
  have hB : 0 < ∫ r in (0 : ℝ)..R, g r * w r :=
    intervalIntegral.intervalIntegral_pos_of_pos_on hgw
      (fun r hr => mul_pos (gpos r hr) (wpos r hr)) hR
  have h₂ : ∃ s : ℝ, N ≤ ∫ r in (0 : ℝ)..R, g r * Real.exp (s * w r) := by
    refine ⟨N / ∫ r in (0 : ℝ)..R, g r * w r, ?_⟩
    set s := N / ∫ r in (0 : ℝ)..R, g r * w r with hs
    have hle : ∫ r in (0 : ℝ)..R, s * (g r * w r) ≤
        ∫ r in (0 : ℝ)..R, g r * Real.exp (s * w r) := by
      apply intervalIntegral.integral_mono_on_of_le_Ioo hR.le (hgw.const_mul s) (hint s)
      intro r hr
      nlinarith [gpos r hr, Real.add_one_le_exp (s * w r)]
    rw [intervalIntegral.integral_const_mul, hs, div_mul_cancel₀ _ hB.ne'] at hle
    exact hle
  obtain ⟨s, hs⟩ := mem_range_of_exists_le_of_exists_ge hcont ⟨s₁, h₁.le⟩ h₂
  exact ⟨s, hs, fun t ht => hmono.injective (Eq.trans ht hs.symm)⟩

/-- Kerker scheme: value, slope and curvature of the exponent at `rc`, together with a positive
core norm, are met by exactly one exponent `a r⁴ + b r³ + c r² + d`. -/
theorem kerker_existsUnique {rc N : ℝ} (hr : 0 < rc) (hN : 0 < N) (l : ℕ) (P0 P1 P2 : ℝ) :
    ∃! k : Coeffs, k.exponent rc = P0 ∧ deriv k.exponent rc = P1 ∧
      deriv (deriv k.exponent) rc = P2 ∧
      ∫ r in (0 : ℝ)..rc, r ^ (2 * l + 2) * Real.exp (2 * k.exponent r) = N := by
  have d1 : ∀ k : Coeffs, deriv k.exponent = k.slope :=
    fun k => funext fun r => (hasDerivAt_exponent k r).deriv
  have d2 : ∀ k : Coeffs, deriv k.slope rc = k.curv rc := fun k => (hasDerivAt_slope k rc).deriv
  simp only [d1, d2]
  have hc : Continuous (matched rc P0 P1 P2 0).exponent :=
    continuous_iff_continuousAt.2 fun r => (hasDerivAt_exponent _ r).continuousAt
  obtain ⟨s, hs, hu⟩ := existsUnique_strength hr hN
    (g := fun r => r ^ (2 * l + 2) * Real.exp (2 * (matched rc P0 P1 P2 0).exponent r))
    (w := fun r => 2 * ((rc - r) ^ 3 * (3 * r + rc))) (by fun_prop) (by fun_prop)
    (fun r h => mul_pos (pow_pos h.1 _) (Real.exp_pos _))
    (fun r h => mul_pos two_pos (mul_pos (pow_pos (sub_pos.2 h.2) 3) (by linarith [h.1])))
  -- the norm along the matched family has the form treated in the lemma
  have key : ∀ t r : ℝ, r ^ (2 * l + 2) * Real.exp (2 * (matched rc P0 P1 P2 t).exponent r) =
      r ^ (2 * l + 2) * Real.exp (2 * (matched rc P0 P1 P2 0).exponent r) *
        Real.exp (t * (2 * ((rc - r) ^ 3 * (3 * r + rc)))) := by
    intro t r
    rw [exponent_matched rc P0 P1 P2 t r, mul_assoc, ← Real.exp_add]
    congr 2
    ring
  refine ⟨matched rc P0 P1 P2 s, ?_, ?_⟩
  · obtain ⟨h0, h1, h2⟩ := (matching_iff hr P0 P1 P2 _).2 ⟨s, rfl⟩
    refine ⟨h0, h1, h2, ?_⟩
    simp only [key s]
    exact hs
  · rintro k ⟨h0, h1, h2, h3⟩
    obtain ⟨t, rfl⟩ := (matching_iff hr P0 P1 P2 k).1 ⟨h0, h1, h2⟩
    simp only [key t] at h3
    rw [hu t h3]

/-- At `r > 0` the pseudo wave function `u` has derivative `((l+1)/r + slope(r)) u(r)`. -/
theorem hasDerivAt_wave (k : Coeffs) (l : ℕ) {r : ℝ} (hr : 0 < r) :
    HasDerivAt (k.wave l) (((l + 1) / r + k.slope r) * k.wave l r) r := by
  have h := (hasDerivAt_pow (l + 1) r).fun_mul (hasDerivAt_exponent k r).exp
  refine h.congr_deriv ?_
  have hr' := hr.ne'
  simp only [Coeffs.wave, Nat.add_sub_cancel, pow_succ]
  push_cast
  field_simp

/-- The second derivative of the pseudo wave function in terms of the exponent. -/
theorem deriv_deriv_wave (k : Coeffs) (l : ℕ) {r : ℝ} (hr : 0 < r) :
    deriv (deriv (k.wave l)) r =
      (k.curv r - (l + 1) / r ^ 2 + ((l + 1) / r + k.slope r) ^ 2) * k.wave l r := by
  have hr' := hr.ne'
  have h := (((hasDerivAt_const r ((l : ℝ) + 1)).fun_div (hasDerivAt_id' r) hr').fun_add
    (hasDerivAt_slope k r)).fun_mul (hasDerivAt_wave k l hr)
  have e : deriv (k.wave l) =ᶠ[𝓝 r] fun x => ((l + 1) / x + k.slope x) * k.wave l x := by
    filter_upwards [Ioi_mem_nhds hr] with x hx
    exact (hasDerivAt_wave k l hx).deriv
  exact e.deriv_eq.trans (h.deriv.trans (by field_simp; ring))

/-- The pseudo wave function solves the radial Schrödinger equation (atomic units) at energy `ε`
with the polynomial potential `potential`. -/
theorem radial_schrodinger (k : Coeffs) (l : ℕ) (ε : ℝ) {r : ℝ} (hr : 0 < r) :
    -(1 / 2) * deriv (deriv (k.wave l)) r +
      (l * (l + 1) / (2 * r ^ 2) + k.potential l ε r) * k.wave l r = ε * k.wave l r := by
  have hr' := hr.ne'
  rw [deriv_deriv_wave k l hr]
  simp only [Coeffs.potential, Coeffs.slope]
  field_simp
  ring

/-- A positive value, any first and second derivative at `rc`, and a positive core norm are
met by exactly one Kerker pseudo wave function. -/
theorem kerker_wave_existsUnique {rc N u0 : ℝ} (hr : 0 < rc) (hN : 0 < N) (hu : 0 < u0)
    (l : ℕ) (u1 u2 : ℝ) :
    ∃! k : Coeffs, k.wave l rc = u0 ∧ deriv (k.wave l) rc = u1 ∧
      deriv (deriv (k.wave l)) rc = u2 ∧ ∫ r in (0 : ℝ)..rc, k.wave l r ^ 2 = N := by
  have hr' := hr.ne'
  have hu' := hu.ne'
  -- translate the data for the wave function into data for its exponent
  refine (existsUnique_congr fun k => ?_).mpr (kerker_existsUnique hr hN l
    (Real.log (u0 / rc ^ (l + 1))) (u1 / u0 - (l + 1) / rc)
    (u2 / u0 + (l + 1) / rc ^ 2 - (u1 / u0) ^ 2))
  have d1 : deriv k.exponent = k.slope := funext fun r => (hasDerivAt_exponent k r).deriv
  have sq : ∀ r, k.wave l r ^ 2 = r ^ (2 * l + 2) * Real.exp (2 * k.exponent r) := by
    intro r
    rw [Coeffs.wave, two_mul (k.exponent r), Real.exp_add]
    ring
  simp only [sq]
  rw [d1, (hasDerivAt_slope k rc).deriv, (hasDerivAt_wave k l hr).deriv,
    deriv_deriv_wave k l hr]
  constructor
  · rintro ⟨h0, h1, h2, h3⟩
    rw [h0] at h1 h2
    refine ⟨?_, ?_, ?_, h3⟩
    · rw [← h0, Coeffs.wave, mul_div_cancel_left₀ _ (pow_pos hr _).ne', Real.log_exp]
    · rw [← h1]
      field_simp
      ring
    · rw [← h2, ← h1]
      field_simp
      ring
  · rintro ⟨h0, h1, h2, h3⟩
    have hw : k.wave l rc = u0 := by
      rw [Coeffs.wave, h0, Real.exp_log (div_pos hu (pow_pos hr _)),
        mul_div_cancel₀ _ (pow_pos hr _).ne']
    refine ⟨hw, ?_, ?_, h3⟩
    · rw [hw, h1]
      field_simp <;> ring
    · rw [hw, h1, h2]
      field_simp <;> ring

end

end KerkerScheme
```

```lean
#print axioms KerkerScheme.radial_schrodinger
#print axioms KerkerScheme.kerker_wave_existsUnique
```

```
'KerkerScheme.radial_schrodinger' depends on axioms: [propext, Classical.choice, Quot.sound]
'KerkerScheme.kerker_wave_existsUnique' depends on axioms: [propext, Classical.choice, Quot.sound]
```

## How the proof follows the derivation

**The matched family.** `matched` is the explicit solution with parameter s, so its quartic coefficient is −3s. `matching_iff` proves that the matching conditions hold exactly for members of this family. In the forward direction the targets are replaced by the values that `k` itself produces, s is read off as `-k.a / 3`, and the coefficients are compared one by one. The reverse direction is substitution. `exponent_matched` then shows that the parameter s adds s (rc − r)³(3r + rc) to the exponent.

**The norm equation.** `existsUnique_strength` treats F for any continuous g and w that are positive inside the core. `hmono` gets strict monotonicity from the positive integral of a difference, and `hcont` supplies continuity. `hlim` is the dominated-convergence step with bound |g|. It discards the single point r = R, the core radius, where w need not be positive; in the application w vanishes there and the integrand does not decay. The existence of a value of at least N uses s = N/B and the inequality `Real.add_one_le_exp`. The intermediate value theorem enters as `mem_range_of_exists_le_of_exists_ge`, and injectivity of F gives uniqueness.

**Putting the two together.** In `kerker_existsUnique`, the equation `key` factors the integrand of the norm into g exp(t w). The lemma provides s. Any other solution belongs to the family by `matching_iff`, with some parameter t, and the norm condition forces t = s.

**The wave function.** `hasDerivAt_wave` is the product rule. `deriv_deriv_wave` differentiates once more; since the formula for u′ is available only for r > 0, it also shows that the formula holds in a neighbourhood of r. `radial_schrodinger` substitutes the result and checks the remaining algebra. Finally, `kerker_wave_existsUnique` shows that the conditions on u are equivalent to those on p with the targets P0, P1, P2 given above. `existsUnique_congr` then carries existence and uniqueness over from the exponent.
